import Mathlib

/-!
# Space-charge-limited current in a thin film with electrons present before injection

A thin semiconductor film fills the gap of length L between two coplanar electrodes. One injects electrons and is at potential 0, the other collects them at potential U > 0. The film is treated as a charged sheet without traps or diffusion, and its electrons drift with constant mobility mob. Before injection it holds Ns mobile electrons per area, neutralized by fixed donors. The elementary charge is qs, and ep is the mean permittivity of the half-spaces above and below the film. Qs is the integral of the potential along the film over the gap at voltage U.

To first order in Ns, the current per contact width is A1·U² + B1·U, with A1 = 2·ep·mob/(π·L²) and B1 = β·qs·mob·Ns/L, where β ≈ 0.667 is a pure number.
-/

open Real

namespace SpaceChargeLimitedCurrentInA

/-- Take the current per contact width as the sum of the empty-film term 2·ep·mob·U²/(π·L²) and the term 2·qs·mob·Ns·Qs/L² from the electrons present before injection. Multiplied by L²/(4·ep·mob) and reduced by qs·Ns·Qs/(2·ep), it equals U²/(2π). -/
theorem scaled_current_minus_background_term_eq_voltage_term (L U ep mob qs Ns Qs : ℝ) (hL : 0 < L) (hU : 0 < U) (hep : 0 < ep) (hmob : 0 < mob)
    (hqs : 0 < qs) (hNs : 0 < Ns) (hQs : 0 < Qs) :
    (2 / π * ep * mob * U ^ 2 / L ^ 2 + 2 * qs * mob * Ns * Qs / L ^ 2) * L ^ 2 / (4 * ep * mob) - qs * Ns * Qs / (2 * ep) = U ^ 2 / (2 * π) := by
  field_simp
  ring

/-- For a current A1·U² + B1·U, the logarithmic slope with respect to the voltage U is 2 − R/(1 + R), where R = B1/(A1·U) is the ratio of the linear to the quadratic term. -/
theorem log_slope_of_quadratic_plus_linear_current (A1 B1 U : ℝ) (hA1 : 0 < A1) (hB1 : 0 < B1) (hU : 0 < U) :
    U * deriv (fun U ↦ log (A1 * U ^ 2 + B1 * U)) U = 2 - B1 / (A1 * U) / (1 + B1 / (A1 * U)) := by
  have hder : HasDerivAt (fun U ↦ log (A1 * U ^ 2 + B1 * U)) _ U :=
    ((((hasDerivAt_id' _).fun_pow 2).const_mul A1).fun_add ((hasDerivAt_id' _).const_mul B1)).log (by positivity)
  rw [hder.deriv]
  field_simp
  ring

end SpaceChargeLimitedCurrentInA
